import Mathlib

/-!
# Drain-induced barrier lowering below a gate on an unconfined buffer

A gate of length g lies on a homogeneous semiconductor half-space. The drain raises the surface potential by a sharp step V at the gate edge, leaving the buffer charge unchanged. Laplace's equation gives the drain-induced potential (V/π)·arctan(2·ys/g) at depth ys below mid-gate.

Ionised acceptors of density N fill a surface layer of thickness ws and produce no field below it. Here ks = qN/ε, with elementary charge q and permittivity ε. For ws ≪ g the drain-induced potential is linearised in depth, with slope fs = 2V/(πg). The total mid-gate potential at depth y in the layer, relative to the surface, is then fs·y − ks·(ws·y − y²/2). The electron barrier at V = 0 is B₀ = ks·ws²/2, in volts. It vanishes at V = Vc, where V/Vc = fs/(ks·ws).
-/

open Real

namespace DrainInducedBarrierLoweringBelowA

/-- The local exponent with which the mid-gate potential scales with gate length, g·d/dg ln arctan(2·ys/g), equals −t/((1 + t²)·arctan t), where t = 2·ys/g. -/
theorem gate_length_scaling_exponent (ys g : ℝ) (hys : 0 < ys) (hg : 0 < g) :
    g * deriv (fun g ↦ log (arctan (2 * ys / g))) g = (-(2 * ys / g)) / ((1 + (2 * ys / g) ^ 2) * arctan (2 * ys / g)) := by
  have hder : HasDerivAt (fun g ↦ log (arctan (2 * ys / g))) _ g :=
    ((hasDerivAt_const _ (2 * ys)).fun_div (hasDerivAt_id' _) (by positivity)).arctan.log (by positivity)
  rw [hder.deriv]
  field_simp
  ring

/-- At y = ws − fs/ks, the depth of the barrier for V < Vc, the linearised total potential equals −(ks·ws²/2)·(1 − fs/(ks·ws))², that is, −B₀·(1 − V/Vc)². -/
theorem linearised_potential_at_barrier_depth (ws ks fs : ℝ) (hws : 0 < ws) (hks : 0 < ks) (hfs : 0 < fs) :
    fs * (ws - fs / ks) - ks * (ws * (ws - fs / ks) - (ws - fs / ks) ^ 2 / 2) = (-ks) * ws ^ 2 / 2 * (1 - fs / (ks * ws)) ^ 2 := by
  field_simp
  ring

end DrainInducedBarrierLoweringBelowA
